import Mathlib

/-!
# Squeeze flow under the lines of a periodic stamp

A rigid stamp with long parallel lines of width w, separated by cavities of width g, is pressed into a film of an incompressible Newtonian liquid of viscosity mu. The liquid does not slip on the substrate or the line faces, inertia is neglected, and the flow under the lines is treated in the thin-gap approximation with zero pressure at the line edges. The nominal pressure p is the constant applied force divided by the whole stamp area, and the lines carry all of this force until the cavities are full.

H is the current film thickness under a line, V the downward speed of the stamp, x the horizontal distance from the middle of a line, and z the height above the substrate. B is the initial film thickness, tau the time since the start of pressing, and hist the film thickness under the lines at time tau.
-/

open Real

namespace SqueezeFlowUnderTheLinesOf

/-- Inserting the descent speed p(w + g)H³/(mu w³) into the parabolic pressure profile under a line gives a form that contains neither the film thickness nor the viscosity. -/
theorem pressure_profile_at_constant_load (x H w g mu p : ℝ) (hx : 0 < x) (hH : 0 < H) (hw : 0 < w) (hg : 0 < g) (hmu : 0 < mu)
    (hp : 0 < p) :
    6 * mu * (p * (w + g) * H ^ 3 / (mu * w ^ 3)) * (w ^ 2 / 4 - x ^ 2) / H ^ 3 = 3 * p * (w + g) / (2 * w) * (1 - 4 * x ^ 2 / w ^ 2) := by
  field_simp
  ring

/-- For the parabolic velocity profile at the line edge, x = w/2, the shear rate at the substrate is 3Vw/H². -/
theorem substrate_shear_rate_at_line_edge (H w V : ℝ) (hH : 0 < H) (hw : 0 < w) (hV : 0 < V) :
    deriv (fun z ↦ 6 * V * (w / 2) * z * (H - z) / H ^ 3) 0 = 3 * V * w / H ^ 2 := by
  have hder : HasDerivAt (fun z ↦ 6 * V * (w / 2) * z * (H - z) / H ^ 3) _ 0 :=
    (((hasDerivAt_id' _).const_mul (6 * V * (w / 2))).fun_mul ((hasDerivAt_id' _).const_sub H)).div_const (H ^ 3)
  rw [hder.deriv]
  field_simp
  ring

/-- The time derivative of the given thickness history is −p(w + g)/(mu w³) times the cube of the current thickness. -/
theorem thickness_history_satisfies_descent_equation (w g B mu p tau hist : ℝ) (hw : 0 < w) (hg : 0 < g) (hB : 0 < B) (hmu : 0 < mu)
    (hp : 0 < p) (htau : 0 < tau)
    (ehist : hist = 1 / √(1 / B ^ 2 + 2 * p * (w + g) * tau / (mu * w ^ 3))) :
    deriv (fun tau ↦ 1 / √(1 / B ^ 2 + 2 * p * (w + g) * tau / (mu * w ^ 3))) tau = (-p) * (w + g) * hist ^ 3 / (mu * w ^ 3) := by
  subst ehist
  have hder : HasDerivAt (fun tau ↦ 1 / √(1 / B ^ 2 + 2 * p * (w + g) * tau / (mu * w ^ 3))) _ tau :=
    (hasDerivAt_const _ 1).fun_div (((((hasDerivAt_id' _).const_mul (2 * p * (w + g))).div_const (mu * w ^ 3)).const_add (1 / B ^ 2)).sqrt (by positivity)) (by positivity)
  rw [hder.deriv]
  ring

end SqueezeFlowUnderTheLinesOf
